import Mathlib

/-!
# Dopant balance and steady dopant level in gas-doped float-zone silicon

A molten silicon zone of constant volume Vz and free surface area Sf absorbs Fd dopant atoms per unit time from a gas. The zone is mixed, the feed rod is undoped, and dopant that freezes in or evaporates does not return. The crystal has cross-section Ac and grows at speed vg. The segregation coefficient seg is the dopant concentration in the freezing crystal divided by that in the melt. Evaporation removes ec · Sf times the melt concentration per unit time.

The melt concentration is C0 at time zero, Ct at time t and Cinf in the steady state; w is the rate of exponential approach to Cinf. Cst is the steady concentration in the crystal, and pcap is the fraction of absorbed dopant atoms that end in the crystal.
-/

open Real

namespace DopantBalanceAndSteadyDopantLevel

/-- For the melt concentration that goes exponentially from C0 to Cinf at rate w, Vz times the time derivative equals the absorbed flow minus the losses to the crystal and by evaporation. -/
theorem melt_concentration_satisfies_dopant_balance (seg vg Ac Sf Vz Fd ec C0 t w Cinf Ct : ℝ) (hseg : 0 < seg) (hvg : 0 < vg) (hAc : 0 < Ac)
    (hSf : 0 < Sf) (hVz : 0 < Vz) (hFd : 0 < Fd) (hec : 0 < ec) (hC0 : 0 < C0) (ht : 0 < t)
    (ew : w = (seg * vg * Ac + ec * Sf) / Vz) (eCinf : Cinf = Fd / (Vz * w))
    (eCt : Ct = C0 * exp ((-w) * t) + Cinf * (1 - exp ((-w) * t))) :
    Vz * deriv (fun t ↦ C0 * exp ((-((seg * vg * Ac + ec * Sf) / Vz)) * t) + Fd / (Vz * ((seg * vg * Ac + ec * Sf) / Vz)) * (1 - exp ((-((seg * vg * Ac + ec * Sf) / Vz)) * t))) t = Fd - seg * vg * Ac * Ct - ec * Sf * Ct := by
  subst eCt eCinf ew
  have hder : HasDerivAt (fun t ↦ C0 * exp ((-((seg * vg * Ac + ec * Sf) / Vz)) * t) + Fd / (Vz * ((seg * vg * Ac + ec * Sf) / Vz)) * (1 - exp ((-((seg * vg * Ac + ec * Sf) / Vz)) * t))) _ t :=
    (((hasDerivAt_id' _).const_mul (-((seg * vg * Ac + ec * Sf) / Vz))).exp.const_mul C0).fun_add ((((hasDerivAt_id' _).const_mul (-((seg * vg * Ac + ec * Sf) / Vz))).exp.const_sub 1).const_mul (Fd / (Vz * ((seg * vg * Ac + ec * Sf) / Vz))))
  rw [hder.deriv]
  field_simp
  ring

/-- At time zero, the exponential expression for the melt concentration has the value C0. -/
theorem melt_concentration_at_time_zero (seg vg Ac Sf Vz Fd ec C0 : ℝ) (hseg : 0 < seg) (hvg : 0 < vg) (hAc : 0 < Ac)
    (hSf : 0 < Sf) (hVz : 0 < Vz) (hFd : 0 < Fd) (hec : 0 < ec) (hC0 : 0 < C0) :
    C0 * exp ((-((seg * vg * Ac + ec * Sf) / Vz)) * 0) + Fd / (Vz * ((seg * vg * Ac + ec * Sf) / Vz)) * (1 - exp ((-((seg * vg * Ac + ec * Sf) / Vz)) * 0)) = C0 := by
  norm_num

/-- The relative sensitivity of the steady crystal concentration to the growth speed, with all other parameters fixed, is minus the captured fraction pcap. -/
theorem relative_sensitivity_of_steady_level_to_growth_speed (seg vg Ac Sf Fd ec Cst pcap : ℝ) (hseg : 0 < seg) (hvg : 0 < vg) (hAc : 0 < Ac)
    (hSf : 0 < Sf) (hFd : 0 < Fd) (hec : 0 < ec)
    (eCst : Cst = Fd / (vg * Ac + ec * Sf / seg))
    (epcap : pcap = vg * Ac / (vg * Ac + ec * Sf / seg)) :
    vg * deriv (fun vg ↦ Fd / (vg * Ac + ec * Sf / seg)) vg / Cst = -pcap := by
  subst epcap eCst
  have hder : HasDerivAt (fun vg ↦ Fd / (vg * Ac + ec * Sf / seg)) _ vg :=
    (hasDerivAt_const _ Fd).fun_div (((hasDerivAt_id' _).mul_const Ac).add_const (ec * Sf / seg)) (by positivity)
  rw [hder.deriv]
  field_simp
  ring

/-- The relative sensitivity of the steady crystal concentration to the segregation coefficient, with all other parameters fixed, is the evaporated fraction 1 − pcap. -/
theorem relative_sensitivity_of_steady_level_to_segregation_coefficient (seg vg Ac Sf Fd ec Cst pcap : ℝ) (hseg : 0 < seg) (hvg : 0 < vg) (hAc : 0 < Ac)
    (hSf : 0 < Sf) (hFd : 0 < Fd) (hec : 0 < ec)
    (eCst : Cst = Fd / (vg * Ac + ec * Sf / seg))
    (epcap : pcap = vg * Ac / (vg * Ac + ec * Sf / seg)) :
    seg * deriv (fun seg ↦ Fd / (vg * Ac + ec * Sf / seg)) seg / Cst = 1 - pcap := by
  subst epcap eCst
  have hder : HasDerivAt (fun seg ↦ Fd / (vg * Ac + ec * Sf / seg)) _ seg :=
    (hasDerivAt_const _ Fd).fun_div (((hasDerivAt_const _ (ec * Sf)).fun_div (hasDerivAt_id' _) (by positivity)).const_add (vg * Ac)) (by positivity)
  rw [hder.deriv]
  field_simp
  ring

end DopantBalanceAndSteadyDopantLevel
